import Mathlib

/-!
# Fang–Howard model of a Si(111) inversion layer: energy and depletion density

Electrons in a Si(111) inversion layer occupy one subband, with mass m_z normal to the interface and trial function ψ ∝ z·exp(−bz/2) for z > 0, so their mean depth is 3/b. The depletion field is uniform across the channel; image, exchange and correlation terms are omitted. In the energy per electron, Hm = ħ²/m_z, G = e²/ε (ε is the permittivity of silicon), yd is the depletion density N_d and ys is the electron sheet density N_s.

Minimising the energy makes the inverse cube of the mean depth proportional to N_d + 11N_s/32. Mean depths p1 and p3, at sheet densities n1 and n3 with the same N_d and m_z, then give N_d = 11(n3 − rs·n1)/(32(rs − 1)), where rs = (p1/p3)³. The expressions for the energy and for N_d are taken as given.
-/

open Real

namespace FangHowardModelOfASi

/-- The energy per electron, Hm·b²/8 + 3G·yd/b + 33G·ys/(32b), has derivative Hm·b/4 − 3G(yd + 11ys/32)/b² with respect to the inverse-width parameter b. -/
theorem energy_per_electron_deriv_width_parameter (b Hm G yd ys : ℝ) (hb : 0 < b) (hHm : 0 < Hm) (hG : 0 < G) (hyd : 0 < yd) (hys : 0 < ys) :
    deriv (fun b ↦ Hm * b ^ 2 / 8 + 3 * G * yd / b + 33 * G * ys / (32 * b)) b = Hm * b / 4 - 3 * G * (yd + 11 * ys / 32) / b ^ 2 := by
  have hder : HasDerivAt (fun b ↦ Hm * b ^ 2 / 8 + 3 * G * yd / b + 33 * G * ys / (32 * b)) _ b :=
    (((((hasDerivAt_id' _).fun_pow 2).const_mul Hm).div_const 8).fun_add ((hasDerivAt_const _ (3 * G * yd)).fun_div (hasDerivAt_id' _) (by positivity))).fun_add ((hasDerivAt_const _ (33 * G * ys)).fun_div ((hasDerivAt_id' _).const_mul 32) (by positivity))
  rw [hder.deriv]
  ring

/-- For rs ≠ 1, the depth p1 times the derivative of the inferred depletion density with respect to p1, at fixed p3, n1 and n3, equals −33·rs·(n3 − n1)/(32(rs − 1)²). -/
theorem depletion_density_sensitivity_to_first_depth (p1 p3 n1 n3 rs : ℝ) (hp1 : 0 < p1) (hp3 : 0 < p3) (hn1 : 0 < n1) (hn3 : 0 < n3)
    (hne : 32 * ((p1 / p3) ^ 3 - 1) ≠ 0) (hne1 : 32 * (rs - 1) ^ 2 ≠ 0)
    (ers : rs = (p1 / p3) ^ 3) :
    p1 * deriv (fun p1 ↦ 11 * (n3 - (p1 / p3) ^ 3 * n1) / (32 * ((p1 / p3) ^ 3 - 1))) p1 = (-33) * rs * (n3 - n1) / (32 * (rs - 1) ^ 2) := by
  subst ers
  have hder : HasDerivAt (fun p1 ↦ 11 * (n3 - (p1 / p3) ^ 3 * n1) / (32 * ((p1 / p3) ^ 3 - 1))) _ p1 :=
    ((((((hasDerivAt_id' _).div_const p3).fun_pow 3).mul_const n1).const_sub n3).const_mul 11).fun_div (((((hasDerivAt_id' _).div_const p3).fun_pow 3).sub_const 1).const_mul 32) hne
  rw [hder.deriv]
  grind

end FangHowardModelOfASi
